import Mathlib

/-!
# Collinear limits of longitudinal phonon decay

In an isotropic solid with linear dispersion, a longitudinal phonon decays into two phonons, conserving energy and wavevector. The symbol r is the ratio of the longitudinal to the transverse speed of sound, with r > 1 in the physical case. Let x be the fraction of the parent's energy that one daughter receives.

For two transverse daughters, the smallest allowed x is (r − 1)/(2r), and the cosine of the angle between the daughters is 1 − (r² − 1)/(2r²x(1 − x)).

For one longitudinal and one transverse daughter, x belongs to the longitudinal one. Its smallest allowed value is (r − 1)/(r + 1), and the cosine of the angle between the parent and the longitudinal daughter is (1 + x² − r²(1 − x)²)/(2x).

The theorems evaluate these cosines at the smallest x. The hypotheses hne keep the denominators nonzero.
-/

open Real

namespace CollinearLimitsOfLongitudinalPhononDecay

/-- If one of two transverse daughters has the energy fraction (r − 1)/(2r), the cosine of the angle between them is −1, so they travel in opposite directions. -/
theorem cos_angle_transverse_daughters_at_min_fraction (r : ℝ) (hr : 0 < r)
    (hne : 2 * r ^ 2 * ((r - 1) / (2 * r) * (1 - (r - 1) / (2 * r))) ≠ 0) :
    1 - (r ^ 2 - 1) / (2 * r ^ 2 * ((r - 1) / (2 * r) * (1 - (r - 1) / (2 * r)))) = -1 := by
  grind

/-- If the longitudinal daughter, emitted together with a transverse one, has the energy fraction (r − 1)/(r + 1), the cosine of its angle to the parent is −1, so it travels opposite to the parent. -/
theorem cos_angle_parent_longitudinal_daughter_at_min_fraction (r : ℝ) (hr : 0 < r) (hne : 2 * ((r - 1) / (r + 1)) ≠ 0) :
    (1 + ((r - 1) / (r + 1)) ^ 2 - r ^ 2 * (1 - (r - 1) / (r + 1)) ^ 2) / (2 * ((r - 1) / (r + 1))) = -1 := by
  grind

end CollinearLimitsOfLongitudinalPhononDecay
